import Mathlib

/-!
# Conversion between OPLS and Ryckaert–Bellemans torsion coefficients

The dihedral angle φ of four bonded atoms is 0 at cis and 180° at trans. The OPLS torsion energy, with constant coefficients f1, …, f4, is
V = ½[f1(1+cos φ) + f2(1−cos 2φ) + f3(1+cos 3φ) + f4(1−cos 4φ)].
The Ryckaert–Bellemans (RB) energy, with constant coefficients c0, …, c5, is P(x) = c0+c1·x+…+c5·x⁵, where x = cos ψ and ψ = φ−180°. Trans is x = 1; the fixed gauche angle φ = 60° is x = −1/2.

It is taken as given that P equals V plus a constant offset k0 for the converted coefficients
c0 = k0+f2+(f1+f3)/2, c1 = (3·f3−f1)/2, c2 = 4·f4−f2, c3 = −2·f3, c4 = −4·f4, c5 = 0.

A0, …, A4 are the Fourier coefficients Am = (1/π)∫P(cos ψ)·cos(mψ) dψ over a full turn; their expressions in c0, …, c5 enter as hypotheses.
-/

open Real

namespace ConversionBetweenOplsAndRyckaertBellemans

/-- With the coefficients converted from OPLS and zero offset, the RB polynomial is zero at trans (x = 1). -/
theorem converted_rb_energy_vanishes_at_trans (f1 f2 f3 f4 : ℝ) :
    f2 + (f1 + f3) / 2 + (3 * f3 - f1) / 2 * 1 + (4 * f4 - f2) * 1 ^ 2 - 2 * f3 * 1 ^ 3 - 4 * f4 * 1 ^ 4 = 0 := by
  ring

/-- Given the stated expressions for the Fourier coefficients of the RB energy, the sum A0/2 + A1 + A2 + A3 + A4, which is its Fourier series up to the fourth harmonic at trans, equals c0 + c1 + c2 + c3 + c4 + (15/16)·c5. -/
theorem fourier_sum_to_fourth_harmonic_at_trans (c0 c1 c2 c3 c4 c5 A0 A1 A2 A3 A4 : ℝ) (eA0 : A0 = 2 * c0 + c2 + 3 * c4 / 4)
    (eA1 : A1 = c1 + 3 * c3 / 4 + 5 * c5 / 8) (eA2 : A2 = (c2 + c4) / 2)
    (eA3 : A3 = c3 / 4 + 5 * c5 / 16) (eA4 : A4 = c4 / 8) :
    A0 / 2 + A1 + A2 + A3 + A4 = c0 + c1 + c2 + c3 + c4 + 15 * c5 / 16 := by
  subst eA4 eA3 eA2 eA1 eA0
  ring

/-- Subtracting the sum of the converted coefficients c1, …, c4 from the offset k0 gives k0 + f2 + (f1 + f3)/2, the converted coefficient c0. -/
theorem rb_constant_term_from_offset (f1 f2 f3 f4 k0 : ℝ) :
    k0 - ((3 * f3 - f1) / 2 + (4 * f4 - f2) - 2 * f3 - 4 * f4) = k0 + f2 + (f1 + f3) / 2 := by
  ring

/-- For an RB torsion with c5 = 0, the energy at φ = 60° (x = −1/2) minus the energy at trans (x = 1) is −(3/2)·c1 − (3/4)·c2 − (9/8)·c3 − (15/16)·c4. -/
theorem gauche_trans_gap_in_rb_coefficients (c0 c1 c2 c3 c4 : ℝ) :
    c0 + c1 * ((-1) / 2) + c2 * ((-1) / 2) ^ 2 + c3 * ((-1) / 2) ^ 3 + c4 * ((-1) / 2) ^ 4 - (c0 + c1 * 1 + c2 * 1 ^ 2 + c3 * 1 ^ 3 + c4 * 1 ^ 4) = (-3) * c1 / 2 - 3 * c2 / 4 - 9 * c3 / 8 - 15 * c4 / 16 := by
  ring

/-- With the coefficients converted from OPLS and zero offset, the RB energy at φ = 60° minus that at trans is (3/4)·(f1 + f2 + f4), independent of f3. -/
theorem gauche_trans_gap_in_opls_coefficients (f1 f2 f3 f4 : ℝ) :
    f2 + (f1 + f3) / 2 + (3 * f3 - f1) / 2 * ((-1) / 2) + (4 * f4 - f2) * ((-1) / 2) ^ 2 - 2 * f3 * ((-1) / 2) ^ 3 - 4 * f4 * ((-1) / 2) ^ 4 - (f2 + (f1 + f3) / 2 + (3 * f3 - f1) / 2 * 1 + (4 * f4 - f2) * 1 ^ 2 - 2 * f3 * 1 ^ 3 - 4 * f4 * 1 ^ 4) = 3 * (f1 + f2 + f4) / 4 := by
  ring

end ConversionBetweenOplsAndRyckaertBellemans
